import Mathlib

/-!
# Oxygen addition and the etch rate of silicon carbide in SF6/O2

Silicon carbide is etched in SF6/O2 with O2 flow share f; the F and O fluxes are proportional to 1−f and f. Surface silicon and carbon atoms are removed with frequencies kS = A(1−f) and kC = B(1−f) + C·f. The positive constants A, B and C describe removal of silicon by fluorine, carbon by fluorine and carbon by oxygen, respectively. Each removed atom is replaced by silicon or carbon with equal probability, so silicon's surface share θ obeys dθ/dt = [kC(1−θ) − kS·θ]/2. Its initial value is th, its value at time t is tht, and its steady value kC/(kS+kC) is called thinf or thS. With a reacting layer of one bilayer, the steady etch rate in bilayers per unit time is H = 2·kS·kC/(kS+kC). The O2/SF6 flow ratio is x = f/(1−f), and G(x) = 2/H.
-/

open Real

namespace OxygenAdditionAndTheEtchRate

/-- The silicon share tht = thinf + (th − thinf)·exp(−(kS + kC)t/2), with thinf = kC/(kS + kC), satisfies the surface balance at times t > 0: its time derivative is [kC(1 − tht) − kS·tht]/2. -/
theorem exponential_relaxation_solves_silicon_balance (t kS kC th thinf tht : ℝ) (ht : 0 < t) (hkS : 0 < kS) (hkC : 0 < kC) (hth : 0 < th)
    (ethinf : thinf = kC / (kS + kC))
    (etht : tht = thinf + (th - thinf) * exp ((-(kS + kC)) * t / 2)) :
    deriv (fun t ↦ kC / (kS + kC) + (th - kC / (kS + kC)) * exp ((-(kS + kC)) * t / 2)) t = (kC * (1 - tht) - kS * tht) / 2 := by
  subst etht ethinf
  have hder : HasDerivAt (fun t ↦ kC / (kS + kC) + (th - kC / (kS + kC)) * exp ((-(kS + kC)) * t / 2)) _ t :=
    ((((hasDerivAt_id' _).const_mul (-(kS + kC))).div_const 2).exp.const_mul (th - kC / (kS + kC))).const_add (kC / (kS + kC))
  rw [hder.deriv]
  field_simp
  ring

/-- For a flow ratio x > 0, the derivative with respect to x of G(x) = (1 + x)[1/A + 1/(B + C·x)], twice the reciprocal etch rate, is 1/A − (C − B)/(B + C·x)². -/
theorem deriv_twice_reciprocal_etch_rate_wrt_flow_ratio (A B C x : ℝ) (hA : 0 < A) (hB : 0 < B) (hC : 0 < C) (hx : 0 < x) :
    deriv (fun x ↦ (1 + x) * (1 / A + 1 / (B + C * x))) x = 1 / A - (C - B) / (B + C * x) ^ 2 := by
  have hder : HasDerivAt (fun x ↦ (1 + x) * (1 / A + 1 / (B + C * x))) _ x :=
    ((hasDerivAt_id' _).const_add 1).fun_mul (((hasDerivAt_const _ 1).fun_div (((hasDerivAt_id' _).const_mul C).const_add B) (by positivity)).const_add (1 / A))
  rw [hder.deriv]
  field_simp
  ring

/-- For an O2 share f > 0 with kS + kC ≠ 0, the slope of the etch rate is dH/df = 2[(C − B)(1 − thS)² − A·thS²], where thS and 1 − thS are the steady surface shares of silicon and carbon. -/
theorem etch_rate_slope_in_terms_of_surface_shares (A B C f thS : ℝ) (hA : 0 < A) (hB : 0 < B) (hC : 0 < C) (hf : 0 < f)
    (hne : A * (1 - f) + B * (1 - f) + C * f ≠ 0)
    (ethS : thS = (B * (1 - f) + C * f) / (A * (1 - f) + B * (1 - f) + C * f)) :
    deriv (fun f ↦ 2 * A * (1 - f) * (B * (1 - f) + C * f) / (A * (1 - f) + B * (1 - f) + C * f)) f = 2 * ((C - B) * (1 - thS) ^ 2 - A * thS ^ 2) := by
  subst ethS
  have hder : HasDerivAt (fun f ↦ 2 * A * (1 - f) * (B * (1 - f) + C * f) / (A * (1 - f) + B * (1 - f) + C * f)) _ f :=
    ((((hasDerivAt_id' _).const_sub 1).const_mul (2 * A)).fun_mul ((((hasDerivAt_id' _).const_sub 1).const_mul B).fun_add ((hasDerivAt_id' _).const_mul C))).fun_div (((((hasDerivAt_id' _).const_sub 1).const_mul A).fun_add (((hasDerivAt_id' _).const_sub 1).const_mul B)).fun_add ((hasDerivAt_id' _).const_mul C)) hne
  rw [hder.deriv]
  grind

/-- At f = 0, the slope of the etch rate with respect to the O2 share is dH/df = 2A[A(C − B) − B²]/(A + B)². -/
theorem etch_rate_slope_at_zero_oxygen (A B C : ℝ) (hA : 0 < A) (hB : 0 < B) (hC : 0 < C)
    (hne : A * (1 - 0) + B * (1 - 0) + C * 0 ≠ 0) :
    deriv (fun f ↦ 2 * A * (1 - f) * (B * (1 - f) + C * f) / (A * (1 - f) + B * (1 - f) + C * f)) 0 = 2 * A * (A * (C - B) - B ^ 2) / (A + B) ^ 2 := by
  have hder : HasDerivAt (fun f ↦ 2 * A * (1 - f) * (B * (1 - f) + C * f) / (A * (1 - f) + B * (1 - f) + C * f)) _ 0 :=
    ((((hasDerivAt_id' _).const_sub 1).const_mul (2 * A)).fun_mul ((((hasDerivAt_id' _).const_sub 1).const_mul B).fun_add ((hasDerivAt_id' _).const_mul C))).fun_div (((((hasDerivAt_id' _).const_sub 1).const_mul A).fun_add (((hasDerivAt_id' _).const_sub 1).const_mul B)).fun_add ((hasDerivAt_id' _).const_mul C)) (by positivity)
  rw [hder.deriv]
  ring

end OxygenAdditionAndTheEtchRate
